import Mathlib

/-!
# Coherence damping and momentum separation of Gaussian packets on two adiabatic surfaces

A particle follows the lower of two adiabatic surfaces ∓E, where E = √(A² + W²), ±A are constant diabatic energies and W(x) is the coupling. Each surface carries a Gaussian packet of position standard deviation s. The upper-minus-lower differences in position, momentum and force are dR, dP and dF; hb is ħ. The lower packet has momentum pa, so the mean momentum is pa + dP/2. Up to a p-independent term, the coherence ρ has ln|ρ| = −2s²(p − pa − dP/2)²/hb² at momentum p. Its damping rate is γ = (dF/2) ∂ln|ρ|/∂p at p = pa. The overlap-maximizing variance is taken as s² = hb·dR/(2dP). In the last theorem, a is A, u is the constant velocity, x is position, and W = eˣ is a special choice of coupling. All parameters except x are assumed positive.
-/

open Real

namespace CoherenceDampingAndMomentumSeparationOf

/-- For the Gaussian coherence, dF/2 times the momentum derivative of ln|ρ| at the lower packet's momentum pa equals s²·dF·dP/hb². -/
theorem gaussian_coherence_damping_rate (s dP dF hb pa : ℝ) (hs : 0 < s) (hdP : 0 < dP) (hdF : 0 < dF) (hhb : 0 < hb)
    (hpa : 0 < pa) :
    dF / 2 * deriv (fun p ↦ (-2) * s ^ 2 * (p - pa - dP / 2) ^ 2 / hb ^ 2) pa = s ^ 2 * dF * dP / hb ^ 2 := by
  have hder : HasDerivAt (fun p ↦ (-2) * s ^ 2 * (p - pa - dP / 2) ^ 2 / hb ^ 2) _ pa :=
    (((((hasDerivAt_id' _).sub_const pa).sub_const (dP / 2)).fun_pow 2).const_mul ((-2) * s ^ 2)).div_const (hb ^ 2)
  rw [hder.deriv]
  ring

/-- Substituting the variance s² = hb·dR/(2dP) into the damping rate s²·dF·dP/hb² gives dF·dR/(2hb), which is independent of dP. -/
theorem damping_rate_at_overlap_maximizing_width (dR dP dF hb : ℝ) (hdR : 0 < dR) (hdP : 0 < dP) (hdF : 0 < dF) (hhb : 0 < hb) :
    hb * dR / (2 * dP) * dF * dP / hb ^ 2 = dF * dR / (2 * hb) := by
  field_simp

/-- For the coupling W = eˣ, with E = √(a² + e²ˣ), the velocity u times the x-derivative of the momentum separation −2(E − a)/u equals −2e²ˣ/E, which is the force difference −2WW′/E for this coupling. -/
theorem momentum_separation_rate_eq_force_difference_for_exponential_coupling (x a u : ℝ) (ha : 0 < a) (hu : 0 < u) :
    u * deriv (fun x ↦ (-2) * (√(a ^ 2 + exp (2 * x)) - a) / u) x = (-2) * exp (2 * x) / √(a ^ 2 + exp (2 * x)) := by
  have hder : HasDerivAt (fun x ↦ (-2) * (√(a ^ 2 + exp (2 * x)) - a) / u) _ x :=
    ((((((hasDerivAt_id' _).const_mul 2).exp.const_add (a ^ 2)).sqrt (by positivity)).sub_const a).const_mul (-2)).div_const u
  rw [hder.deriv]
  field_simp

end CoherenceDampingAndMomentumSeparationOf
